import Mathlib

/-!
# Counterdiabatic field and corrected detuning of the superadiabatic Landau-Zener pulse

A two-level system has the Hamiltonian H0 = (ħ/2)(Δσz + wσx), with constant transverse angular frequency w > 0 and detuning Δ = vt, where t is time and v > 0 the sweep rate. Write D = w² + v²t². The polar angle of the field is θ = π/2 − arctan(vt/w). Adding the counterdiabatic term (ħ/2)(dθ/dt)σy makes the system follow the eigenvectors of H0 at any speed. The transverse field then has azimuth φ = arctan((dθ/dt)/w) = −arctan(v/D). A rotation about z by exp(iφσz/2) removes the σy term and changes the detuning to vt − dφ/dt. The symbol Dp stands for vt(D² − v²)/(D² + v²), the closed form of this corrected detuning. The theorems take the expressions for θ and φ as given and compute the time derivatives involved.
-/

open Real

namespace CounterdiabaticFieldAndCorrectedDetuningOf

/-- For the linear sweep, the polar angle θ = π/2 − arctan(vt/w) has the time derivative dθ/dt = −vw/D. -/
theorem polar_angle_rate_of_linear_sweep (w v t D : ℝ) (hw : 0 < w) (hv : 0 < v) (hne : D ≠ 0) (eD : D = w ^ 2 + v ^ 2 * t ^ 2) :
    deriv (fun t ↦ π / 2 - arctan (v * t / w)) t = (-v) * w / D := by
  subst eD
  have hder : HasDerivAt (fun t ↦ π / 2 - arctan (v * t / w)) _ t :=
    (((hasDerivAt_id' _).const_mul v).div_const w).arctan.const_sub (π / 2)
  rw [hder.deriv]
  field_simp

/-- With the azimuth φ = −arctan(v/(w² + v²t²)), the corrected detuning vt − dφ/dt equals Dp = vt(D² − v²)/(D² + v²). -/
theorem corrected_detuning_closed_form (w v t D Dp : ℝ) (hw : 0 < w) (hv : 0 < v) (hne : D ^ 2 + v ^ 2 ≠ 0)
    (hne1 : w ^ 2 + v ^ 2 * t ^ 2 ≠ 0) (eD : D = w ^ 2 + v ^ 2 * t ^ 2)
    (eDp : Dp = v * t * (D ^ 2 - v ^ 2) / (D ^ 2 + v ^ 2)) :
    v * t - deriv (fun t ↦ -arctan (v / (w ^ 2 + v ^ 2 * t ^ 2))) t = Dp := by
  subst eDp eD
  have hder : HasDerivAt (fun t ↦ -arctan (v / (w ^ 2 + v ^ 2 * t ^ 2))) _ t :=
    ((hasDerivAt_const _ v).fun_div ((((hasDerivAt_id' _).fun_pow 2).const_mul (v ^ 2)).const_add (w ^ 2)) hne1).arctan.fun_neg
  rw [hder.deriv]
  field_simp
  ring

end CounterdiabaticFieldAndCorrectedDetuningOf
